import Mathlib

/-!
# Anti-Bragg X-ray intensity during bilayer growth of InN

An InN surface grows bilayer by bilayer, without overhangs, and is monitored by specular X-ray scattering at the anti-Bragg point, where successive bilayers scatter with opposite signs. Single scattering and weak absorption are assumed, and each bilayer contributes an amplitude proportional to its coverage. The flat starting surface is level 0 and has intensity I₀.

The symbols x, y and w are the fractions of the area covered by the first, second and third growing bilayers; higher bilayers are absent. The fractions exposed at levels 0, 1, 2 and 3 are then 1 − x, x − y, y − w and w. Adding amplitudes gives the intensity I₀[1 − 2(x − y + w)]². With only the first bilayer present, this becomes I₀(1 − 2x)², whereas wrongly adding the separate intensities of crystal and bilayer gives I₀(1 + 4x²).
-/

open Real

namespace AntiBraggXRayIntensityDuring

/-- For three growing bilayers with positive coverages x, y and w, the area fraction exposed at even levels minus that exposed at odd levels equals the amplitude factor 1 − 2(x − y + w). -/
theorem even_minus_odd_exposed_area_eq_amplitude_factor (x y w : ℝ) (hx : 0 < x) (hy : 0 < y) (hw : 0 < w) :
    1 - x - (x - y) + (y - w) - w = 1 - 2 * (x - y + w) := by
  ring

/-- For a single growing bilayer with positive coverage x, the value 1 + 4x² from wrongly adding intensities exceeds the value (1 − 2x)² from adding amplitudes by 4x, all in units of I₀. -/
theorem error_of_adding_intensities_eq_four_times_coverage (x : ℝ) (hx : 0 < x) :
    1 + 4 * x ^ 2 - (1 - 2 * x) ^ 2 = 4 * x := by
  ring

end AntiBraggXRayIntensityDuring
